import Mathlib

/-!
# Positron diffusion between two planes: boundary and midpoint values of the arrival probability

A positron diffuses with coefficient D in uniform, vacancy-rich silicon without an electric field. It is lost by annihilation at rate λ_B or by permanent trapping at rate k, so its diffusion length is L = √(D/(λ_B + k)). The variable x is its starting depth below the absorbing surface x = 0, and d is the depth of a site midway between the surface and the plane x = 2d. Both d and L are positive.

The probability g(x) of reaching either plane before being lost obeys L²g″ = g, with derivatives taken in x and boundary values g(0) = g(2d) = 1. The theorems concern the expression for its solution, taken here as given: g(x) = cosh((x − d)/L)/cosh(d/L). Since cosh is even, this can also be written cosh((d − x)/L)/cosh(d/L).
-/

open Real

namespace PositronDiffusionBetweenTwoPlanesBoundary

/-- The expression for the arrival probability g equals 1 at the surface x = 0. -/
theorem arrival_probability_eq_one_at_surface (d L : ℝ) (hd : 0 < d) (hL : 0 < L) :
    cosh ((0 - d) / L) / cosh (d / L) = 1 := by
  simp only [Real.sinh_eq, Real.cosh_eq, Real.tanh_eq_sinh_div_cosh]
  field_simp
  ring

/-- The expression for the arrival probability g equals 1 at the plane x = 2d. -/
theorem arrival_probability_eq_one_at_far_plane (d L : ℝ) (hd : 0 < d) (hL : 0 < L) :
    cosh ((2 * d - d) / L) / cosh (d / L) = 1 := by
  field_simp
  ring

/-- The derivative of g, written as cosh((d − x)/L)/cosh(d/L), with respect to the starting depth x vanishes at the midpoint x = d. -/
theorem arrival_probability_deriv_eq_zero_at_midpoint (d L : ℝ) (hd : 0 < d) (hL : 0 < L) :
    deriv (fun x ↦ cosh ((d - x) / L) / cosh (d / L)) d = 0 := by
  have hder : HasDerivAt (fun x ↦ cosh ((d - x) / L) / cosh (d / L)) _ d :=
    (((hasDerivAt_id' _).const_sub d).div_const L).cosh.div_const (cosh (d / L))
  rw [hder.deriv]
  norm_num

/-- At the midpoint x = d, the expression for the probability g of reaching either plane equals 1/cosh(d/L). -/
theorem arrival_probability_at_midpoint_eq_inv_cosh (d L : ℝ) (hd : 0 < d) (hL : 0 < L) :
    cosh ((d - d) / L) / cosh (d / L) = 1 / cosh (d / L) := by
  norm_num

end PositronDiffusionBetweenTwoPlanesBoundary
